import Mathlib

/-!
# Nuclear motion and Coulomb energy in few-electron atoms

Nonrelativistic electrons move around a point nucleus, in Hartree atomic units. For three electrons, mm is the nuclear mass, ptot one Cartesian component of the total momentum, and pa, pb, pc that component of the momenta conjugate to the electron positions measured from the nucleus.

In the energy-shift theorem, x is the inverse nuclear mass. With μ = 1/(1+x), the internal ground-state energy is μ·ε(xμ), where ε(η) is the lowest eigenvalue of the clamped-nucleus Hamiltonian plus ηW, and W sums pᵢ·pⱼ over electron pairs. To first order, ε(η) = e0+c0·η, with e0 the clamped ground-state energy (assumed isolated and nondegenerate) and c0 that state's expectation value of W.

In the two-electron Coulomb theorem, x is the nuclear charge, u the electron separation, s = r₁+r₂ and t = r₁−r₂ for electron–nucleus distances r₁, r₂, and wt = u(s²−t²) the volume-element weight.
-/

open Real

namespace NuclearMotionAndCoulombEnergyIn

/-- For one Cartesian component, with laboratory momenta −(pa + pb + pc) + mm·ptot/(mm + 3) for the nucleus and pa + ptot/(mm + 3), and likewise with pb and pc, for the electrons, the total kinetic energy is the sum of the centre-of-mass term ptot²/(2(mm + 3)), the electronic term (pa² + pb² + pc²)/2 and the recoil term (pa + pb + pc)²/(2mm). -/
theorem three_electron_kinetic_energy_separates_centre_of_mass (mm pa pb pc ptot : ℝ) (hmm : 0 < mm) :
    ((-(pa + pb + pc)) + mm * ptot / (mm + 3)) ^ 2 / (2 * mm) + ((pa + ptot / (mm + 3)) ^ 2 + (pb + ptot / (mm + 3)) ^ 2 + (pc + ptot / (mm + 3)) ^ 2) / 2 = ptot ^ 2 / (2 * (mm + 3)) + (pa ^ 2 + pb ^ 2 + pc ^ 2) / 2 + (pa + pb + pc) ^ 2 / (2 * mm) := by
  field_simp
  ring

/-- With ε taken as the linear function e0 + c0·η, the derivative of the energy μ·ε(xμ) with respect to the inverse nuclear mass x at x = 0 is −e0 + c0, the sum of the reduced-mass and mass-polarisation coefficients. -/
theorem energy_shift_slope_is_reduced_mass_plus_mass_polarisation (e0 c0 : ℝ) :
    deriv (fun x ↦ (e0 + c0 * x / (1 + x)) / (1 + x)) 0 = (-e0) + c0 := by
  have hder : HasDerivAt (fun x ↦ (e0 + c0 * x / (1 + x)) / (1 + x)) _ 0 :=
    ((((hasDerivAt_id' _).const_mul c0).fun_div ((hasDerivAt_id' _).const_add 1) (by positivity)).const_add e0).fun_div ((hasDerivAt_id' _).const_add 1) (by positivity)
  rw [hder.deriv]
  ring

/-- For positive s, t, u and nuclear charge x, with s ≠ t, the two-electron Coulomb energy −2x/(s + t) − 2x/(s − t) + 1/u multiplied by the volume weight wt equals the polynomial s² − t² − 4xsu. -/
theorem weighted_two_electron_coulomb_energy_is_polynomial (s t u x wt : ℝ) (hs : 0 < s) (ht : 0 < t) (hu : 0 < u) (hx : 0 < x) (hne : s - t ≠ 0)
    (ewt : wt = u * (s ^ 2 - t ^ 2)) :
    wt * ((-2) * x / (s + t) - 2 * x / (s - t) + 1 / u) = s ^ 2 - t ^ 2 - 4 * x * s * u := by
  subst ewt
  field_simp
  ring

end NuclearMotionAndCoulombEnergyIn
